import Mathlib

/-!
# Locally D-optimal settings for a saturating polishing rate law

In wafer polishing, x is pressure times sliding speed. Bare surface sites become covered at rate kc; covered sites are stripped at rate kap·x, each losing thickness Lt. The covered fraction is th0 initially, tht at time tt, and th in steady state. The steady removal rate is Rs·x/(Hs+x), with saturation rate Rs = Lt·kc and half-saturation setting Hs = kc/kap; ra and rb are its values at settings xa and xb.

Rs and Hs are estimated from runs at x ≤ Xs with independent Gaussian errors of equal variance. A locally D-optimal design maximises the information determinant at the true parameters. The steady bare fraction is u = x/(Hs+x); UX and Us both denote u at Xs, and ss = u/Us. For two settings with bare fractions ua < ub, the determinant is proportional to the square of ua·ub·(ub−ua). The optimal design splits the runs equally between xopt and Xs.
-/

open Real

namespace LocallyDOptimalSettingsForA

/-- The covered fraction tht, relaxing exponentially from th0 to th = kc/(kc + kap·x) at the rate kc + kap·x, has time derivative kc·(1 − tht) − kap·x·tht: covering minus stripping. -/
theorem exponential_relaxation_solves_coverage_balance (x kc kap tt th0 th tht : ℝ) (hx : 0 < x) (hkc : 0 < kc) (hkap : 0 < kap) (htt : 0 < tt)
    (hth0 : 0 < th0) (eth : th = kc / (kc + kap * x))
    (etht : tht = th + (th0 - th) * exp ((-(kc + kap * x)) * tt)) :
    deriv (fun tt ↦ kc / (kc + kap * x) + (th0 - kc / (kc + kap * x)) * exp ((-(kc + kap * x)) * tt)) tt = kc * (1 - tht) - kap * x * tht := by
  subst etht eth
  have hder : HasDerivAt (fun tt ↦ kc / (kc + kap * x) + (th0 - kc / (kc + kap * x)) * exp ((-(kc + kap * x)) * tt)) _ tt :=
    (((hasDerivAt_id' _).const_mul (-(kc + kap * x))).exp.const_mul (th0 - kc / (kc + kap * x))).const_add (kc / (kc + kap * x))
  rw [hder.deriv]
  field_simp
  ring

/-- At the steady coverage, the thickness removed per unit time, Lt·kap·x·th, equals Lt·kc·x/(kc/kap + x). -/
theorem steady_removal_rate_has_saturating_form (x kc kap Lt th : ℝ) (hx : 0 < x) (hkc : 0 < kc) (hkap : 0 < kap) (hLt : 0 < Lt)
    (eth : th = kc / (kc + kap * x)) :
    Lt * kap * x * th = Lt * kc * x / (kc / kap + x) := by
  subst eth
  field_simp

/-- The derivative of the steady bare fraction x/(Hs + x) with respect to the setting x is Hs/(Hs + x)². -/
theorem deriv_bare_fraction_wrt_setting (x Hs : ℝ) (hx : 0 < x) (hHs : 0 < Hs) :
    deriv (fun x ↦ x / (Hs + x)) x = Hs / (Hs + x) ^ 2 := by
  have hder : HasDerivAt (fun x ↦ x / (Hs + x)) _ x :=
    (hasDerivAt_id' _).fun_div ((hasDerivAt_id' _).const_add Hs) (by positivity)
  rw [hder.deriv]
  ring

/-- Rs times the derivative of the removal rate with respect to Rs, that is, its derivative with respect to ln Rs, equals Rs·u with u = x/(Hs + x). -/
theorem rate_sensitivity_to_log_saturation_rate (x Hs Rs : ℝ) (hx : 0 < x) (hHs : 0 < Hs) (hRs : 0 < Rs) :
    Rs * deriv (fun Rs ↦ Rs * x / (Hs + x)) Rs = Rs * (x / (Hs + x)) := by
  have hder : HasDerivAt (fun Rs ↦ Rs * x / (Hs + x)) _ Rs :=
    ((hasDerivAt_id' _).mul_const x).div_const (Hs + x)
  rw [hder.deriv]
  ring

/-- Hs times the derivative of the removal rate with respect to Hs, that is, its derivative with respect to ln Hs, equals −Rs·u·(1 − u) with u = x/(Hs + x). -/
theorem rate_sensitivity_to_log_half_saturation_setting (x Hs Rs : ℝ) (hx : 0 < x) (hHs : 0 < Hs) (hRs : 0 < Rs) :
    Hs * deriv (fun Hs ↦ Rs * x / (Hs + x)) Hs = (-Rs) * (x / (Hs + x)) * (1 - x / (Hs + x)) := by
  have hder : HasDerivAt (fun Hs ↦ Rs * x / (Hs + x)) _ Hs :=
    (hasDerivAt_const _ (Rs * x)).fun_div ((hasDerivAt_id' _).add_const x) (by positivity)
  rw [hder.deriv]
  field_simp
  ring

/-- At fixed ua, the factor ua·ub·(ub − ua) of a two-point design has derivative ua·(2·ub − ua) with respect to ub. -/
theorem deriv_two_point_factor_wrt_upper_point (ua ub : ℝ) (hua : 0 < ua) (hub : 0 < ub) :
    deriv (fun ub ↦ ua * ub * (ub - ua)) ub = ua * (2 * ub - ua) := by
  have hder : HasDerivAt (fun ub ↦ ua * ub * (ub - ua)) _ ub :=
    ((hasDerivAt_id' _).const_mul ua).fun_mul ((hasDerivAt_id' _).sub_const ua)
  rw [hder.deriv]
  ring

/-- With the upper point at the largest accessible bare fraction Us, the two-point factor Us·ua·(Us − ua) equals Us·(Us²/4 − (ua − Us/2)²). -/
theorem two_point_factor_completed_square (ua Us : ℝ) (hua : 0 < ua) (hUs : 0 < Us) :
    Us * ua * (Us - ua) = Us * (Us ^ 2 / 4 - (ua - Us / 2) ^ 2) := by
  ring

/-- The setting Hs·u/(1 − u) that belongs to the bare fraction u = UX/2, where UX = Xs/(Hs + Xs), is xopt = Hs·Xs/(2·Hs + Xs). -/
theorem setting_at_half_largest_bare_fraction (Hs Xs UX xopt : ℝ) (hHs : 0 < Hs) (hXs : 0 < Xs) (hne : 1 - UX / 2 ≠ 0)
    (eUX : UX = Xs / (Hs + Xs)) (exopt : xopt = Hs * Xs / (2 * Hs + Xs)) :
    Hs * (UX / 2) / (1 - UX / 2) = xopt := by
  subst exopt eUX
  grind

/-- The removal rate at xopt = Hs·Xs/(2·Hs + Xs) is half the removal rate at the highest allowed setting Xs. -/
theorem rate_at_lower_setting_is_half_rate_at_ceiling (Hs Rs Xs xopt : ℝ) (hHs : 0 < Hs) (hRs : 0 < Rs) (hXs : 0 < Xs)
    (exopt : xopt = Hs * Xs / (2 * Hs + Xs)) :
    Rs * xopt / (Hs + xopt) = Rs * Xs / (Hs + Xs) / 2 := by
  subst exopt
  field_simp
  ring

/-- The lower setting xopt = Hs·Xs/(2·Hs + Xs) satisfies 1/xopt = 1/Hs + 2/Xs. -/
theorem reciprocal_of_lower_setting (Hs Xs xopt : ℝ) (hHs : 0 < Hs) (hXs : 0 < Xs) (exopt : xopt = Hs * Xs / (2 * Hs + Xs)) :
    1 / xopt = 1 / Hs + 2 / Xs := by
  subst exopt
  field_simp
  ring

/-- The polynomial 1 − 17·ss² + 36·ss³ − 20·ss⁴ factorises as (1 − ss)·(2·ss − 1)²·(1 + 5·ss). In the linearised model, this polynomial is one minus the ratio of the optimal design's fitted-rate variance at ss to that at its two settings. -/
theorem variance_gap_polynomial_factorisation (ss : ℝ) (hss : 0 < ss) :
    1 - 17 * ss ^ 2 + 36 * ss ^ 3 - 20 * ss ^ 4 = (1 - ss) * (2 * ss - 1) ^ 2 * (1 + 5 * ss) := by
  ring

/-- If ra and rb are the rates given by the saturating law at the positive settings xa and xb, and ra·xb − rb·xa is nonzero, then Rs = ra·rb·(xb − xa)/(ra·xb − rb·xa). -/
theorem saturation_rate_from_rates_at_two_settings (Hs Rs xa xb ra rb : ℝ) (hHs : 0 < Hs) (hRs : 0 < Rs) (hxa : 0 < xa) (hxb : 0 < xb)
    (hne : ra * xb - rb * xa ≠ 0) (era : ra = Rs * xa / (Hs + xa))
    (erb : rb = Rs * xb / (Hs + xb)) :
    ra * rb * (xb - xa) / (ra * xb - rb * xa) = Rs := by
  subst erb era
  grind

end LocallyDOptimalSettingsForA
